import Mathlib

/-!
# Electron loss through a graded back layer in a Cu(In,Ga)Se₂ absorber

In a p-type Cu(In,Ga)Se₂ absorber, the conduction-band edge is flat for −ds < x < 0 and rises linearly by ΔE for 0 < x < ws, where the back contact lies. Electrons are nondegenerate minority carriers in low injection and steady state. They are generated in the plane x = 0, and bulk recombination is neglected. The front junction holds their excess density at zero at x = −ds.

Here x is the position, u = ΔE/(k_B T) the reduced barrier, Ds the uniform electron diffusion coefficient and Ss the recombination velocity at the contact. n0 is the excess electron density at x = 0, and prof is that at x in the graded layer. Vs is the effective recombination velocity at x = 0, the flux toward the contact divided by n0, and bs = Vs ws/(Ds u).
-/

open Real

namespace ElectronLossThroughAGradedBack

/-- For an ohmic contact, the high-barrier form of the effective recombination velocity, (Ds u/ws) exp(−u), divided by the full expression Ds u/(ws (exp u − 1)), equals 1 − exp(−u). -/
theorem ratio_of_high_barrier_form_to_ohmic_contact_velocity (u ws Ds : ℝ) (hu : 0 < u) (hws : 0 < ws) (hDs : 0 < Ds)
    (hne : Ds * u / (ws * (exp u - 1)) ≠ 0) (hne1 : ws * (exp u - 1) ≠ 0) :
    Ds * u / ws * exp (-u) / (Ds * u / (ws * (exp u - 1))) = 1 - exp (-u) := by
  simp only [Real.exp_add, Real.exp_sub, Real.exp_neg]
  field_simp

/-- With the junction flux given by Ds times the slope of the linear profile n0 (x + ds)/ds, the fraction of the total flux that goes toward the contact is Vs/(Vs + Ds/ds). The slope is taken at x > 0, on the continuation of the line beyond the flat part. -/
theorem back_loss_fraction_from_linear_profile (x u ws Ds Ss ds n0 Vs : ℝ) (hx : 0 < x) (hu : 0 < u) (hws : 0 < ws) (hDs : 0 < Ds)
    (hSs : 0 < Ss) (hds : 0 < ds) (hn0 : 0 < n0)
    (hne : exp u / Ss + ws / (Ds * u) * (exp u - 1) ≠ 0)
    (hne1 : Vs * n0 + Ds * deriv (fun x ↦ n0 * (x + ds) / ds) x ≠ 0)
    (hne2 : Vs + Ds / ds ≠ 0) (eVs : Vs = 1 / (exp u / Ss + ws / (Ds * u) * (exp u - 1))) :
    Vs * n0 / (Vs * n0 + Ds * deriv (fun x ↦ n0 * (x + ds) / ds) x) = Vs / (Vs + Ds / ds) := by
  subst eVs
  have hder : HasDerivAt (fun x ↦ n0 * (x + ds) / ds) _ x :=
    (((hasDerivAt_id' _).add_const ds).const_mul n0).div_const ds
  rw [hder.deriv]
  field_simp

/-- For the density profile n0 ((1 + bs) exp(−u x/ws) − bs), the drift-diffusion flux at any x > 0 equals Vs n0. -/
theorem graded_layer_profile_satisfies_flux_equation (x u ws Ds Ss n0 Vs bs prof : ℝ) (hx : 0 < x) (hu : 0 < u) (hws : 0 < ws) (hDs : 0 < Ds)
    (hSs : 0 < Ss) (hn0 : 0 < n0) (hne : exp u / Ss + ws / (Ds * u) * (exp u - 1) ≠ 0)
    (eVs : Vs = 1 / (exp u / Ss + ws / (Ds * u) * (exp u - 1)))
    (ebs : bs = Vs * ws / (Ds * u))
    (eprof : prof = n0 * ((1 + bs) * exp ((-u) * x / ws) - bs)) :
    (-Ds) * (deriv (fun x ↦ n0 * ((1 + 1 / (exp u / Ss + ws / (Ds * u) * (exp u - 1)) * ws / (Ds * u)) * exp ((-u) * x / ws) - 1 / (exp u / Ss + ws / (Ds * u) * (exp u - 1)) * ws / (Ds * u))) x + u / ws * prof) = Vs * n0 := by
  subst eprof ebs eVs
  have hder : HasDerivAt (fun x ↦ n0 * ((1 + 1 / (exp u / Ss + ws / (Ds * u) * (exp u - 1)) * ws / (Ds * u)) * exp ((-u) * x / ws) - 1 / (exp u / Ss + ws / (Ds * u) * (exp u - 1)) * ws / (Ds * u))) _ x :=
    (((((hasDerivAt_id' _).const_mul (-u)).div_const ws).exp.const_mul (1 + 1 / (exp u / Ss + ws / (Ds * u) * (exp u - 1)) * ws / (Ds * u))).sub_const (1 / (exp u / Ss + ws / (Ds * u) * (exp u - 1)) * ws / (Ds * u))).const_mul n0
  rw [hder.deriv]
  field_simp
  ring

/-- At x = 0, the density profile of the graded layer takes the value n0. -/
theorem graded_layer_profile_at_flat_part_boundary (u ws Ds Ss n0 : ℝ) (hu : 0 < u) (hws : 0 < ws) (hDs : 0 < Ds) (hSs : 0 < Ss)
    (hn0 : 0 < n0) (hne : exp u / Ss + ws / (Ds * u) * (exp u - 1) ≠ 0) :
    n0 * ((1 + 1 / (exp u / Ss + ws / (Ds * u) * (exp u - 1)) * ws / (Ds * u)) * exp ((-u) * 0 / ws) - 1 / (exp u / Ss + ws / (Ds * u) * (exp u - 1)) * ws / (Ds * u)) = n0 := by
  norm_num

end ElectronLossThroughAGradedBack
